import Mathlib

/-!
# Polarised Raman intensities and the order parameters P₂ and P₄ of a nanotube fibre

A fibre of straight, rigid carbon nanotubes has uniaxial order about z. The tubes scatter independently and share one real, symmetric G-band Raman tensor α, with principal values α∥ along the tube and α⊥ across it. In the theorems, ra is α∥−α⊥, rd is α⊥, and s = (α∥+2α⊥)/(3(α∥−α⊥)) is the shape parameter. With u the cosine of a tube's angle to z and ⟨…⟩ the average over tubes, p and q are the order parameters P₂ = ⟨3u²−1⟩/2 and P₄ = ⟨35u⁴−30u²+3⟩/8. The intensity for incident polarisation i and analysed polarisation j is proportional to J_ij = ⟨(α_ij/ra)²⟩. The averages W_m = (4π/5)⟨|Y₂ₘ|²⟩ of spherical harmonics of the tube direction are W₀ = 1/5+2p/7+18q/35 and W₂ = 1/5−2p/7+3q/35. The expressions for these averages are taken as given. The comments abbreviate A = s²+4/45 and B = 2s/3+4/63.
-/

open Real

namespace PolarisedRamanIntensitiesAndTheOrder

/-- For positive ra = α∥ − α⊥ and rd = α⊥, the shape parameter s satisfies (3s − 1)/(3s + 2) = α⊥/α∥. -/
theorem principal_value_ratio_from_shape_parameter (ra rd : ℝ) (hra : 0 < ra) (hrd : 0 < rd) :
    (3 * ((ra + rd + 2 * rd) / (3 * ra)) - 1) / (3 * ((ra + rd + 2 * rd) / (3 * ra)) + 2) = rd / (ra + rd) := by
  field_simp
  ring

/-- Inserting W₀ into J_zz = s² + (4/3)sP₂ + (4/9)W₀ gives A + 2BP₂ + (8/35)P₄. -/
theorem zz_intensity_in_order_parameters (s p q : ℝ) :
    s ^ 2 + 4 / 3 * s * p + 4 / 9 * (1 / 5 + 2 / 7 * p + 18 / 35 * q) = s ^ 2 + 4 / 45 + 2 * (2 * s / 3 + 4 / 63) * p + 8 / 35 * q := by
  ring

/-- Inserting W₀ and W₂ into J_xx = s² − (2/3)sP₂ + W₀/9 + W₂/3 gives A − BP₂ + (3/35)P₄. -/
theorem xx_intensity_in_order_parameters (s p q : ℝ) :
    s ^ 2 - 2 / 3 * s * p + (1 / 5 + 2 / 7 * p + 18 / 35 * q) / 9 + (1 / 5 - 2 / 7 * p + 3 / 35 * q) / 3 = s ^ 2 + 4 / 45 - (2 * s / 3 + 4 / 63) * p + 3 / 35 * q := by
  ring

/-- The expression −(12/35)AB − A/147 − (2/75)B, which is the expanded determinant of the linear map from (1, P₂, P₄) to (J_zz, J_zx, J_xx), equals −(72s³ + 9s² + 12s + 4/3)/315. -/
theorem intensity_determinant_as_cubic_in_shape_parameter (s : ℝ) :
    (-12) / 35 * (s ^ 2 + 4 / 45) * (2 * s / 3 + 4 / 63) - (s ^ 2 + 4 / 45) / 147 - 2 / 75 * (2 * s / 3 + 4 / 63) = (-(72 * s ^ 3 + 9 * s ^ 2 + 12 * s + 4 / 3)) / 315 := by
  ring

/-- With ⟨u²⟩ = 1/3 + (2/3)P₂ and ⟨u⁴⟩ = 1/5 + (4/7)P₂ + (8/35)P₄, the variance ⟨u⁴⟩ − ⟨u²⟩² equals 8/35 times the difference P₄ − (35P₂² − 10P₂ − 7)/18. -/
theorem variance_of_cos_squared_in_order_parameters (p q : ℝ) :
    1 / 5 + 4 / 7 * p + 8 / 35 * q - (1 / 3 + 2 / 3 * p) ^ 2 = 8 / 35 * (q - (35 * p ^ 2 - 10 * p - 7) / 18) := by
  ring

/-- With ⟨u²⟩ = 1/3 + (2/3)P₂ and ⟨u⁴⟩ = 1/5 + (4/7)P₂ + (8/35)P₄, the quantity ⟨u²⟩ − ⟨u⁴⟩ equals 8/35 times the difference (5P₂ + 7)/12 − P₄. -/
theorem second_minus_fourth_moment_in_order_parameters (p q : ℝ) :
    1 / 3 + 2 / 3 * p - (1 / 5 + 4 / 7 * p + 8 / 35 * q) = 8 / 35 * ((5 * p + 7) / 12 - q) := by
  ring

end PolarisedRamanIntensitiesAndTheOrder
